import Mathlib

/-!
# Two-beam image contrast of a line grating with a phase-shifted background

A thin line grating has one clear stripe per period, with amplitude transmission 1. The stripe fills the fraction d of the period. The background transmits light with a phase shift of π, so its amplitude transmission is negative. Diffraction orders 0 and 1, with real amplitudes A0 and A1, form the image, and their fields add as scalars. The contrast is the difference of the maximum and minimum intensity divided by their sum.

The symbol s stands for sin(πd)/π. The background amplitude transmission that matches the two orders is −topt, and Acurve is the common amplitude of the two orders at this match. The variable z stands for π(1 − d), and sin z / z is then the ratio Acurve/(1 − Acurve).
-/

open Real

namespace TwoBeamImageContrastOfA

/-- For positive amplitudes of orders 0 and 1, the contrast falls short of 1 by the squared difference of the amplitudes divided by the sum of their squares. -/
theorem one_sub_contrast_eq_amplitude_mismatch (A0 A1 : ℝ) (hA0 : 0 < A0) (hA1 : 0 < A1) :
    1 - 2 * A0 * A1 / (A0 ^ 2 + A1 ^ 2) = (A0 - A1) ^ 2 / (A0 ^ 2 + A1 ^ 2) := by
  field_simp
  ring

/-- With the background transmission −topt, the amplitude of order 0, d − topt(1 − d), equals the amplitude of order 1, (1 + topt)s. -/
theorem order_zero_eq_order_one_at_topt (d s topt : ℝ) (hd : 0 < d) (hne : 1 - d + s ≠ 0) (es : s = sin (π * d) / π)
    (etopt : topt = (d - s) / (1 - d + s)) :
    d - topt * (1 - d) = (1 + topt) * s := by
  subst etopt es
  grind

/-- With the background transmission −topt, the amplitude of order 1 is s/(1 − d + s). -/
theorem order_one_amplitude_at_topt (d s Acurve topt : ℝ) (hd : 0 < d) (hne : 1 - d + s ≠ 0) (es : s = sin (π * d) / π)
    (eAcurve : Acurve = s / (1 - d + s)) (etopt : topt = (d - s) / (1 - d + s)) :
    (1 + topt) * s = Acurve := by
  subst etopt eAcurve es
  grind

/-- The derivative of the ratio sin z / z with respect to z is (z cos z − sin z)/z² for positive z. -/
theorem deriv_amplitude_ratio (z : ℝ) (hz : 0 < z) :
    deriv (fun z ↦ sin z / z) z = (z * cos z - sin z) / z ^ 2 := by
  have hder : HasDerivAt (fun z ↦ sin z / z) _ z :=
    (hasDerivAt_id' _).sin.fun_div (hasDerivAt_id' _) (by positivity)
  rw [hder.deriv]
  ring

/-- The derivative of z cos z − sin z with respect to z is −z sin z for positive z. -/
theorem deriv_numerator_of_ratio_slope (z : ℝ) (hz : 0 < z) :
    deriv (fun z ↦ z * cos z - sin z) z = (-z) * sin z := by
  have hder : HasDerivAt (fun z ↦ z * cos z - sin z) _ z :=
    ((hasDerivAt_id' _).fun_mul (hasDerivAt_id' _).cos).fun_sub (hasDerivAt_id' _).sin
  rw [hder.deriv]
  ring

/-- The derivative of d − sin(πd)/π with respect to the clear fraction d is 1 − cos(πd) for positive d. -/
theorem deriv_clear_fraction_sub_s (d : ℝ) (hd : 0 < d) :
    deriv (fun d ↦ d - sin (π * d) / π) d = 1 - cos (π * d) := by
  have hder : HasDerivAt (fun d ↦ d - sin (π * d) / π) _ d :=
    (hasDerivAt_id' _).fun_sub (((hasDerivAt_id' _).const_mul π).sin.div_const π)
  rw [hder.deriv]
  field_simp

end TwoBeamImageContrastOfA
